import Mathlib

/-!
# Chain branching in an H₂–O₂ feed as a function of the H₂ fraction

An H₂–O₂ feed has H₂ fraction x and total gas density n. The reactions are H + O₂ → OH + O (rate coefficient k₁), O + H₂ → OH + H (rate coefficient k₂) and OH + H₂ → H₂O + H, the only loss of OH. Radicals are dilute and the feed is undepleted. H and O atoms are also lost at the wall, with frequencies L_H and L_O independent of x.

With q = L_O/(k₂n), an O atom reacts before reaching the wall with probability x/(x + q). Radicals multiply if the branching rate B(x) = 2k₁n·x(1 − x)/(x + q) exceeds L_H. The theorems concern the reduced branching rate B/(2k₁n) = x(1 − x)/(x + q). The best H₂ fraction, which maximises B, is x* = √(q² + q) − q, the positive root of x² + 2qx − q = 0.
-/

open Real

namespace ChainBranchingInAnHO

/-- For x > 0 and q > 0, the derivative of the reduced branching rate x(1 − x)/(x + q) with respect to the H₂ fraction x is (q − 2qx − x²)/(x + q)². -/
theorem deriv_reduced_branching_rate (x q : ℝ) (hx : 0 < x) (hq : 0 < q) :
    deriv (fun x ↦ x * (1 - x) / (x + q)) x = (q - 2 * q * x - x ^ 2) / (x + q) ^ 2 := by
  have hder : HasDerivAt (fun x ↦ x * (1 - x) / (x + q)) _ x :=
    ((hasDerivAt_id' _).fun_mul ((hasDerivAt_id' _).const_sub 1)).fun_div ((hasDerivAt_id' _).add_const q) (by positivity)
  rw [hder.deriv]
  ring

/-- For q > 0 and the H₂ fraction x* = √(q² + q) − q, with x* + q ≠ 0, the reduced branching rate x*(1 − x*)/(x* + q) equals 1 − 2x*. -/
theorem reduced_branching_rate_at_best_fraction (q : ℝ) (hq : 0 < q) (hne : √(q ^ 2 + q) - q + q ≠ 0) :
    (√(q ^ 2 + q) - q) * (1 - (√(q ^ 2 + q) - q)) / (√(q ^ 2 + q) - q + q) = 1 - 2 * (√(q ^ 2 + q) - q) := by
  grind

end ChainBranchingInAnHO
